import Mathlib

/-!
# Half-kTC noise of barrier-limited charge transfer from a photodiode

Electrons leave a photodiode of capacitance Cs by thermal emission over a barrier and never return. With n electrons left, the free energy is Gn = muc·n + qs²n²/(2Cs), with elementary charge qs and constant muc.

For at most three electrons, p1, p2, p3 are the probabilities of n = 1, 2, 3; dp1, dp2, dp3 their time derivatives; l1, l2, l3 the emission rates. Number and rate have means meanN and meanL and covariance covNL.

In the linear-noise limit, nT = Cs·kT/qs² is large (kT is the thermal energy). At time t after transfer starts, af = 1/(1 + t/tau) is the remaining fraction of the initial emission rate nT/tau. The variance of n, initially V0, is taken as Vf = (nT/2)(1 − af²) + V0·af².
-/

open Real

namespace HalfKtcNoiseOfBarrierLimited

/-- The free energy lost on removing the n-th electron, its electrochemical potential, equals muc + (qs²/Cs)(n − 1/2). -/
theorem electrochemical_potential_linear_in_electron_number (n Cs qs muc Gn : ℝ) (hn : 0 < n) (hCs : 0 < Cs) (hqs : 0 < qs) (hmuc : 0 < muc)
    (eGn : Gn = muc * n + qs ^ 2 * n ^ 2 / (2 * Cs)) :
    Gn - (muc * (n - 1) + qs ^ 2 * (n - 1) ^ 2 / (2 * Cs)) = muc + qs ^ 2 / Cs * (n - 1 / 2) := by
  subst eGn
  ring

/-- Under the one-way master equation with at most three electrons, the rate of change of the mean number, dp1 + 2·dp2 + 3·dp3, equals minus the mean emission rate. -/
theorem mean_falls_at_mean_emission_rate_up_to_three_electrons (p1 p2 p3 l1 l2 l3 dp1 dp2 dp3 meanL : ℝ) (hp1 : 0 < p1) (hp2 : 0 < p2) (hp3 : 0 < p3)
    (hl1 : 0 < l1) (hl2 : 0 < l2) (hl3 : 0 < l3) (edp1 : dp1 = l2 * p2 - l1 * p1)
    (edp2 : dp2 = l3 * p3 - l2 * p2) (edp3 : dp3 = (-l3) * p3)
    (emeanL : meanL = l1 * p1 + l2 * p2 + l3 * p3) :
    dp1 + 2 * dp2 + 3 * dp3 = -meanL := by
  subst emeanL edp3 edp2 edp1
  ring

/-- Under the one-way master equation with at most three electrons, the rate of change of the variance, written as d⟨n²⟩/dt − 2⟨n⟩·d⟨n⟩/dt, equals the mean emission rate minus twice the covariance of number and rate. -/
theorem variance_rate_eq_mean_rate_sub_twice_covariance_up_to_three_electrons (p1 p2 p3 l1 l2 l3 meanL meanN covNL dp1 dp2 dp3 : ℝ) (hp1 : 0 < p1) (hp2 : 0 < p2)
    (hp3 : 0 < p3) (hl1 : 0 < l1) (hl2 : 0 < l2) (hl3 : 0 < l3)
    (emeanL : meanL = l1 * p1 + l2 * p2 + l3 * p3) (emeanN : meanN = p1 + 2 * p2 + 3 * p3)
    (ecovNL : covNL = l1 * p1 + 2 * l2 * p2 + 3 * l3 * p3 - meanN * meanL)
    (edp1 : dp1 = l2 * p2 - l1 * p1) (edp2 : dp2 = l3 * p3 - l2 * p2)
    (edp3 : dp3 = (-l3) * p3) :
    dp1 + 4 * dp2 + 9 * dp3 - 2 * meanN * (dp1 + 2 * dp2 + 3 * dp3) = meanL - 2 * covNL := by
  subst edp3 edp2 edp1 ecovNL emeanN emeanL
  ring

/-- At t = 0 the linear-noise formula for the variance gives V0. -/
theorem variance_formula_starts_at_initial_variance (tau nT V0 : ℝ) (htau : 0 < tau) (hnT : 0 < nT) (hV0 : 0 < V0) (hne : 1 + 0 / tau ≠ 0) :
    nT / 2 * (1 - (1 / (1 + 0 / tau)) ^ 2) + V0 * (1 / (1 + 0 / tau)) ^ 2 = V0 := by
  ring

/-- The expression (nT/tau)·af²·(t + t²/(2·tau)) for the accumulated shot noise equals (nT/2)(1 − af²), the first term of the variance formula. -/
theorem accumulated_shot_noise_eq_half_thermal_number_term (t tau nT af : ℝ) (ht : 0 < t) (htau : 0 < tau) (hnT : 0 < nT)
    (eaf : af = 1 / (1 + t / tau)) :
    nT / tau * af ^ 2 * (t + t ^ 2 / (2 * tau)) = nT / 2 * (1 - af ^ 2) := by
  subst eaf
  field_simp
  ring

/-- With the covariance of the initial and remaining electron numbers taken as V0·af, the variance V0 + Vf − 2·V0·af of the number transferred equals V0(1 − af)² + (nT/2)(1 − af²). -/
theorem transferred_electron_variance_closed_form (t tau nT V0 af Vf : ℝ) (ht : 0 < t) (htau : 0 < tau) (hnT : 0 < nT) (hV0 : 0 < V0)
    (eaf : af = 1 / (1 + t / tau)) (eVf : Vf = nT / 2 * (1 - af ^ 2) + V0 * af ^ 2) :
    V0 + Vf - 2 * V0 * af = V0 * (1 - af) ^ 2 + nT / 2 * (1 - af ^ 2) := by
  subst eVf eaf
  ring

end HalfKtcNoiseOfBarrierLimited
